import Mathlib

/-!
# The 1s electron cloud of a two-electron ion: radial density and potential

A two-electron ion has a fixed point nucleus of charge number Z > 0 and is treated nonrelativistically, in atomic units. Without their repulsion, both electrons occupy the 1s orbital φ(r) = √(Z³/π) exp(−Zr), where r > 0 is the distance from the nucleus. The radial probability density of each is P(r) = 4Z³r² exp(−2Zr).

The first-order repulsion energy is the average, over one electron's cloud, of Ur, the positive potential energy of an electron held at radius r in the cloud of the other. Qr is the fraction of that cloud inside r, the integral of P from 0 to r; it acts as if concentrated at the nucleus. Wr is the contribution of the outer shells to the potential energy, the integral of P(s)/s over radii s > r. The closed forms of Qr, Wr and Ur enter as hypotheses.
-/

open Real

namespace TheSElectronCloudOfA

/-- The derivative of the 1s radial probability density 4Z³r² exp(−2Zr) with respect to r is 8Z³r(1 − Zr) exp(−2Zr). -/
theorem deriv_radial_probability_density_1s (Z r : ℝ) (hZ : 0 < Z) (hr : 0 < r) :
    deriv (fun r ↦ 4 * Z ^ 3 * r ^ 2 * exp ((-2) * Z * r)) r = 8 * Z ^ 3 * r * (1 - Z * r) * exp ((-2) * Z * r) := by
  have hder : HasDerivAt (fun r ↦ 4 * Z ^ 3 * r ^ 2 * exp ((-2) * Z * r)) _ r :=
    (((hasDerivAt_id' _).fun_pow 2).const_mul (4 * Z ^ 3)).fun_mul ((hasDerivAt_id' _).const_mul ((-2) * Z)).exp
  rw [hder.deriv]
  ring

/-- With Qr = 1 − (1 + 2Zr + 2Z²r²) exp(−2Zr) and Wr = (Z + 2Z²r) exp(−2Zr), the inner-shell contribution Qr/r and the outer-shell contribution Wr add up to the potential energy Ur = 1/r − (Z + 1/r) exp(−2Zr). -/
theorem inner_and_outer_shells_sum_to_cloud_potential (Z r Qr Ur Wr : ℝ) (hZ : 0 < Z) (hr : 0 < r)
    (eQr : Qr = 1 - (1 + 2 * Z * r + 2 * Z ^ 2 * r ^ 2) * exp ((-2) * Z * r))
    (eUr : Ur = 1 / r - (Z + 1 / r) * exp ((-2) * Z * r))
    (eWr : Wr = (Z + 2 * Z ^ 2 * r) * exp ((-2) * Z * r)) :
    Qr / r + Wr = Ur := by
  subst eWr eUr eQr
  field_simp
  ring

end TheSElectronCloudOfA
